import Mathlib

/-!
# Gallium deposition with methyl loss at a GaAs surface site

A surface site on GaAs is exposed to a dose of trimethylgallium at constant temperature and precursor pressure, with no arsenic supplied. The site is open at the start of the dose. While open, it adsorbs a Ga alkyl at rate a > 0, which deposits one Ga atom and leaves the site blocked by methyl. While blocked, it loses its methyl at rate d > 0 and is open again. The time since the start of the dose is s, and p is the probability that the site is open at time s, so 1 − p is the probability that it is blocked. Sf = a d/(a + d) is the slope of the long-dose line, that is, the mean number of Ga atoms deposited per site and unit time in a long dose.
-/

open Real

namespace GalliumDepositionWithMethylLossAt

/-- The open-site probability p = d/(a + d) + a e^(−(a + d)s)/(a + d) satisfies the rate equation dp/ds = −a p + d (1 − p) at every time s > 0. -/
theorem open_site_probability_satisfies_rate_equation (a d s p : ℝ) (ha : 0 < a) (hd : 0 < d) (hs : 0 < s)
    (ep : p = d / (a + d) + a * exp ((-(a + d)) * s) / (a + d)) :
    deriv (fun s ↦ d / (a + d) + a * exp ((-(a + d)) * s) / (a + d)) s = (-a) * p + d * (1 - p) := by
  subst ep
  have hder : HasDerivAt (fun s ↦ d / (a + d) + a * exp ((-(a + d)) * s) / (a + d)) _ s :=
    ((((hasDerivAt_id' _).const_mul (-(a + d))).exp.const_mul a).div_const (a + d)).const_add (d / (a + d))
  rw [hder.deriv]
  field_simp
  ring

/-- The mean time per deposited Ga atom in a long dose, 1/Sf, is the sum of the mean wait for adsorption, 1/a, and the mean wait for methyl loss, 1/d. -/
theorem inverse_long_dose_slope_eq_sum_of_mean_waits (a d Sf : ℝ) (ha : 0 < a) (hd : 0 < d) (eSf : Sf = a * d / (a + d)) :
    1 / Sf = 1 / a + 1 / d := by
  subst eSf
  field_simp
  ring

end GalliumDepositionWithMethylLossAt
